import Mathlib

/-!
# Die area and minimum loss of a hard-switched half-bridge

Two identical switches form a half-bridge on a dc bus of voltage V, with switching frequency f and rms load current I. Each has specific on-resistance R and output charge per area Q at voltage V. Each period has one hard transition, which dissipates VQ times the area of one switch, and one soft transition, taken as lossless. Gate loss and dead time are left out.

In the first theorem, x is the active area of each switch, a = I√R and b = √(fVQ), so the loss of the pair is a²/x + b²x. Its minimum over x is 2ab.

In the second theorem, a and b have another meaning: I²R is multiplied by 1 + at and fVQ by 1 + bt, where t is the dimensionless size of the change. With the area resized to its new optimum, the minimum loss is multiplied by √((1 + at)(1 + bt)).
-/

open Real

namespace DieAreaAndMinimumLossOf

/-- The loss of the pair at area x per switch, minus 2ab, equals the square of a/√x − b√x. -/
theorem pair_loss_sub_two_mul_eq_sq (a b x : ℝ) (ha : 0 < a) (hb : 0 < b) (hx : 0 < x) :
    a ^ 2 / x + b ^ 2 * x - 2 * a * b = (a / √x - b * √x) ^ 2 := by
  field_simp
  rw [Real.sq_sqrt (by positivity)]
  ring

/-- The factor multiplying the minimum loss of the resized switches has the derivative (a + b)/2 with respect to t at t = 0, the mean of the growth rates of I²R and fVQ. -/
theorem deriv_min_loss_factor_at_zero (a b : ℝ) (ha : 0 < a) (hb : 0 < b) :
    deriv (fun t ↦ √((1 + a * t) * (1 + b * t))) 0 = (a + b) / 2 := by
  have hder : HasDerivAt (fun t ↦ √((1 + a * t) * (1 + b * t))) _ 0 :=
    ((((hasDerivAt_id' _).const_mul a).const_add 1).fun_mul (((hasDerivAt_id' _).const_mul b).const_add 1)).sqrt (by positivity)
  rw [hder.deriv]
  norm_num

end DieAreaAndMinimumLossOf
